import Mathlib

/-!
# Surface resistance of a metal plate with one-sided field: two eddy-mode identities

A plate of thickness t, constant conductivity σ and permeability μ has a sinusoidal tangential magnetic field (angular frequency ω) on one face and none on the other. Ohm's law and steady state are assumed; displacement current is neglected. Here x = t/δ, with skin depth δ = √(2/(ωμσ)).

The current splits into a uniform part and cosine eddy modes. The mode with number nu has time constant T, with ωT = 2x²/(nu²π²). The surface resistance divided by its thick-metal value is F(x) = 1/x + 2Σ (ωT)²/(1 + (ωT)²)/x, summed over nu = 1, 2, ….

With q = exp(−2x), th = 2x and Del = 1 − 2q cos(th) + q², Poisson summation and termwise differentiation give the slope F′(x) as four times the th-derivative of (1 − q²)/Del at fixed q. The theorems prove two algebra and calculus steps of this derivation.
-/

open Real

namespace SurfaceResistanceOfAMetalPlate

/-- For positive x and nu, the eddy-mode loss term (ωT)²/(1 + (ωT)²)/x, with ωT = 2x²/(nu²π²), equals 4x³/(π⁴nu⁴ + 4x⁴). -/
theorem eddy_mode_loss_term_as_rational_function (x nu : ℝ) (hx : 0 < x) (hnu : 0 < nu) :
    (2 * x ^ 2 / (nu ^ 2 * π ^ 2)) ^ 2 / (1 + (2 * x ^ 2 / (nu ^ 2 * π ^ 2)) ^ 2) / x = 4 * x ^ 3 / (π ^ 4 * nu ^ 4 + 4 * x ^ 4) := by
  field_simp
  ring

/-- For positive q and th and nonzero Del = 1 − 2q cos(th) + q², four times the derivative of (1 − q²)/(1 − 2q cos(th) + q²) with respect to th at fixed q equals −8q(1 − q²) sin(th)/Del². -/
theorem resistance_slope_expression_closed_form (q th Del : ℝ) (hq : 0 < q) (hth : 0 < th) (hne : 1 - 2 * q * cos th + q ^ 2 ≠ 0)
    (hne1 : Del ^ 2 ≠ 0) (eDel : Del = 1 - 2 * q * cos th + q ^ 2) :
    4 * deriv (fun th ↦ (1 - q ^ 2) / (1 - 2 * q * cos th + q ^ 2)) th = (-8) * q * (1 - q ^ 2) * sin th / Del ^ 2 := by
  subst eDel
  have hder : HasDerivAt (fun th ↦ (1 - q ^ 2) / (1 - 2 * q * cos th + q ^ 2)) _ th :=
    (hasDerivAt_const _ (1 - q ^ 2)).fun_div ((((hasDerivAt_id' _).cos.const_mul (2 * q)).const_sub 1).add_const (q ^ 2)) hne
  rw [hder.deriv]
  ring

end SurfaceResistanceOfAMetalPlate
